import Mathlib

/-!
# Injection over a barrier after isotropic redirection: derivatives of the energy density and the escape cone

A carrier with charge of magnitude q starts from rest in a uniform field of magnitude Ef, parallel to a planar barrier of height phi. It moves classically in an isotropic parabolic band with constant mean free path lm. Its flight is longer than s with probability exp(−s/lm) and ends with kinetic energy K = q·Ef·s. The heating parameter w = q·lm·Ef is the mean of K.

A collision then redirects the carrier isotropically at fixed K. Without further collisions, it is injected if it moves toward the barrier with normal energy above phi. For K > phi the admissible directions form a cone of probability (1 − √(phi/K))/2. The reduced barrier height is b = phi/w, and u = (K − phi)/w is the reduced excess energy. All these quantities are positive. The theorems are differentiation steps in the analysis of the injection probability.
-/

open Real

namespace InjectionOverABarrierAfterIsotropic

/-- Minus the derivative with respect to K of the survival probability exp(−s/lm), taken at s = K/(q·Ef), is the exponential energy density exp(−K/(q·lm·Ef))/(q·lm·Ef). -/
theorem energy_density_from_flight_survival (K q lm Ef : ℝ) (hK : 0 < K) (hq : 0 < q) (hlm : 0 < lm) (hEf : 0 < Ef) :
    -deriv (fun K ↦ exp ((-(K / (q * Ef))) / lm)) K = exp ((-K) / (q * lm * Ef)) / (q * lm * Ef) := by
  have hder : HasDerivAt (fun K ↦ exp ((-(K / (q * Ef))) / lm)) _ K :=
    (((hasDerivAt_id' _).div_const (q * Ef)).fun_neg.div_const lm).exp
  rw [hder.deriv]
  ring

/-- For u > 0, twice the cone probability, 1 − 1/√(1 + u/b), has the derivative (1 + u/b)^(−3/2)/(2b) with respect to the reduced excess energy u. -/
theorem deriv_doubled_cone_probability_in_excess_energy (b u : ℝ) (hb : 0 < b) (hu : 0 < u) :
    deriv (fun u ↦ 1 - 1 / √(1 + u / b)) u = 1 / (√(1 + u / b)) ^ 3 / (2 * b) := by
  have hder : HasDerivAt (fun u ↦ 1 - 1 / √(1 + u / b)) _ u :=
    ((hasDerivAt_const _ 1).fun_div ((((hasDerivAt_id' _).div_const b).const_add 1).sqrt (by positivity)) (by positivity)).const_sub 1
  rw [hder.deriv]
  ring

/-- The expression (1 − √(phi/K))/2, which gives the cone probability above the threshold, has the derivative 1/(4·phi) with respect to K at the threshold K = phi. -/
theorem cone_probability_slope_at_threshold (phi : ℝ) (hphi : 0 < phi) :
    deriv (fun K ↦ (1 - √(phi / K)) / 2) phi = 1 / (4 * phi) := by
  have hder : HasDerivAt (fun K ↦ (1 - √(phi / K)) / 2) _ phi :=
    ((((hasDerivAt_const _ phi).fun_div (hasDerivAt_id' _) (by positivity)).sqrt (by positivity)).const_sub 1).div_const 2
  rw [hder.deriv]
  field_simp
  ring

/-- At fixed kinetic energy K, the energy density f = exp(−K/w)/w satisfies w·∂f/∂w = (K/w − 1)·f. -/
theorem deriv_energy_density_in_heating_parameter (K w : ℝ) (hK : 0 < K) (hw : 0 < w) :
    w * deriv (fun w ↦ exp ((-K) / w) / w) w = (K / w - 1) * exp ((-K) / w) / w := by
  have hder : HasDerivAt (fun w ↦ exp ((-K) / w) / w) _ w :=
    ((hasDerivAt_const _ (-K)).fun_div (hasDerivAt_id' _) (by positivity)).exp.fun_div (hasDerivAt_id' _) (by positivity)
  rw [hder.deriv]
  field_simp
  ring

end InjectionOverABarrierAfterIsotropic
